import Mathlib

/-!
# Activation entropy and the slope of the Conway plot

An electrode reduction is driven by the cathodic overpotential eta, the equilibrium potential minus the electrode potential. T is the temperature and Fc the Faraday constant. Activation quantities are per mole.

In the first theorem the activation enthalpy is H0 − aH·Fc·eta and the activation entropy is S0 + aS·Fc·eta, where H0, S0, aH and aS do not depend on T or eta. The activation Gibbs energy is the enthalpy minus T times the entropy.

In the second theorem the overpotential enters the activation Gibbs energy as −al·Fc·eta. Here al is the transfer coefficient at temperature T, taken as c0 + c1·T + c2·T² with constants c0, c1 and c2. Its local enthalpic part is al minus T times the derivative of the transfer coefficient with respect to T. The Conway plot shows the transfer coefficient divided by T against 1/T.
-/

open Real

namespace ActivationEntropyAndTheSlopeOf

/-- Minus the temperature derivative of the activation Gibbs energy at constant overpotential equals the activation entropy S0 + aS·Fc·eta. -/
theorem activation_entropy_eq_neg_deriv_gibbs_energy (T eta H0 S0 aH aS Fc : ℝ) (hT : 0 < T) (heta : 0 < eta) (hH0 : 0 < H0) (hS0 : 0 < S0)
    (haH : 0 < aH) (haS : 0 < aS) (hFc : 0 < Fc) :
    -deriv (fun T ↦ H0 - aH * Fc * eta - T * (S0 + aS * Fc * eta)) T = S0 + aS * Fc * eta := by
  have hder : HasDerivAt (fun T ↦ H0 - aH * Fc * eta - T * (S0 + aS * Fc * eta)) _ T :=
    ((hasDerivAt_id' _).mul_const (S0 + aS * Fc * eta)).const_sub (H0 - aH * Fc * eta)
  rw [hder.deriv]
  ring

/-- For a transfer coefficient quadratic in temperature, the tangent slope of the Conway plot, written as −T² times the temperature derivative of the ordinate, equals the local enthalpic part of the transfer coefficient. -/
theorem conway_plot_slope_eq_local_enthalpic_part (T c0 c1 c2 al : ℝ) (hT : 0 < T) (eal : al = c0 + c1 * T + c2 * T ^ 2) :
    (-T ^ 2) * deriv (fun T ↦ (c0 + c1 * T + c2 * T ^ 2) / T) T = al - T * deriv (fun T ↦ c0 + c1 * T + c2 * T ^ 2) T := by
  subst eal
  have hder1 : HasDerivAt (fun T ↦ (c0 + c1 * T + c2 * T ^ 2) / T) _ T :=
    ((((hasDerivAt_id' _).const_mul c1).const_add c0).fun_add (((hasDerivAt_id' _).fun_pow 2).const_mul c2)).fun_div (hasDerivAt_id' _) (by positivity)
  have hder2 : HasDerivAt (fun T ↦ c0 + c1 * T + c2 * T ^ 2) _ T :=
    (((hasDerivAt_id' _).const_mul c1).const_add c0).fun_add (((hasDerivAt_id' _).fun_pow 2).const_mul c2)
  rw [hder1.deriv, hder2.deriv]
  field_simp
  ring

end ActivationEntropyAndTheSlopeOf
